import Mathlib

/-!
# Current of an ambipolar transistor around mid-window

In a long-channel ambipolar transistor, electrons and holes have the same constant mobility, and the local channel charge follows the gradual-channel approximation. The contacts cause no voltage drop, and carriers between the two thresholds are neglected. Voltages are measured from the source: d1 is the drain voltage, n1 the electron threshold and p1 the hole threshold, with n1 ≥ p1. For gate voltages between n1 and d1 + p1, electrons are present at the source and holes at the drain. The width of this window is s1 = d1 − n1 + p1 > 0, and dl is the gate voltage minus the voltage at the middle of the window. Inside the window, the current is proportional to the sum of two squares: that of the gate voltage minus n1, and that of d1 + p1 minus the gate voltage.
-/

open Real

namespace CurrentOfAnAmbipolarTransistorAround

/-- For a gate voltage dl above the middle of a window of width s1, the squared differences from the two window edges add up to s1²/2 + 2·dl². -/
theorem sum_of_squares_at_offset_from_mid_window (s1 dl : ℝ) (hs1 : 0 < s1) (hdl : 0 < dl) :
    (s1 / 2 + dl) ^ 2 + (s1 / 2 - dl) ^ 2 = s1 ^ 2 / 2 + 2 * dl ^ 2 := by
  ring

/-- At the gate voltage (d1 + n1 + p1)/2, the squared differences from the window edges n1 and d1 + p1 add up to half the square of d1 − n1 + p1. -/
theorem sum_of_squares_at_mid_window (d1 n1 p1 : ℝ) (hd1 : 0 < d1) (hn1 : 0 < n1) (hp1 : 0 < p1) :
    ((d1 + n1 + p1) / 2 - n1) ^ 2 + (d1 + p1 - (d1 + n1 + p1) / 2) ^ 2 = (d1 - n1 + p1) ^ 2 / 2 := by
  ring

end CurrentOfAnAmbipolarTransistorAround
